import Mathlib

/-!
# Sheath voltage and electron reflection in a collisionless rf sheath

A planar collisionless sheath carries a sinusoidal rf current. Cold ions enter at the Bohm speed and respond to the mean field; electrons at temperature Tₑ are reflected elastically by the moving electron front.

Hs is the dimensionless sheath parameter s₀²/(πλ_D²), where s₀ is the electron displacement amplitude and λ_D the Debye length, both at the plasma boundary. Taken as given are the ratio of the ion density at the plasma boundary to that at the electrode, yₘ = 1 + 3π·Hs/4, and the mean sheath voltage in units of kTₑ/e, (yₘ² − 1)/2, which follows from ion flux and energy conservation.

The symbols v and z are the velocities of an incident electron and of the front, normal to the electrode and positive toward it. The electron leaves with velocity 2z − v, its transverse velocity unchanged. Both theorems are algebraic identities.
-/

open Real

namespace SheathVoltageAndElectronReflectionIn

/-- For Hs > 0 and yₘ = 1 + 3π·Hs/4, the mean sheath voltage in units of kTₑ/e, (yₘ² − 1)/2, equals 3π·Hs/4 + 9π²·Hs²/32. -/
theorem mean_sheath_voltage_in_terms_of_sheath_parameter (Hs : ℝ) (hHs : 0 < Hs) :
    ((1 + 3 * π * Hs / 4) ^ 2 - 1) / 2 = 3 * π * Hs / 4 + 9 * π ^ 2 * Hs ^ 2 / 32 := by
  ring

/-- When reflection from a front moving at velocity z changes an electron's velocity from v to 2z − v, its kinetic energy per unit mass changes by −2z(v − z). -/
theorem energy_change_on_reflection_from_moving_front (v z : ℝ) :
    ((2 * z - v) ^ 2 - v ^ 2) / 2 = (-2) * z * (v - z) := by
  ring

end SheathVoltageAndElectronReflectionIn
